import Mathlib

/-!
# Transmission of O species through ZrO₂ to a TiN electrode: one-site model and continuous film

During plasma-enhanced ZrO₂ deposition, O species cross a film of thickness ds and oxidise the TiN beneath. Their concentration is stationary and fixed at the free surface. They have diffusivity Ds, decay length ls and first-order loss rate Ds/ls². The electrode consumes the flux ks times the interface concentration. Concentrations are relative to the surface value; the interface value is the transmission. Write b = ks·ls/Ds and u = ds/ls.

The one-site model has supply conductance a·Ds/ds and loss volume w·ds per area, with positive weights a, w. Its transmission f1s is 1/(1+2βv+v²), with v = u√(w/a) and β = b/(2√(aw)). In its partial fractions, bs is β−1, and rps, rms are β+√(β²−1), β−√(β²−1).

The continuous film has, at depth x, the concentration profile [cosh((ds−x)/ls) + b·sinh((ds−x)/ls)]/(cosh u + b·sinh u). For this film, bs is b and v is the integration variable tanh(u/2).
-/

open Real

namespace TransmissionOfOSpeciesThroughZro

/-- With the one-site transmission f1s = 1/(1 + bu/a + wu²/a), the supply from the surface equals the loss in the film plus the consumption at the electrode. -/
theorem one_site_transmission_satisfies_flux_balance (a w Ds ls ks ds f1s : ℝ) (ha : 0 < a) (hw : 0 < w) (hDs : 0 < Ds) (hls : 0 < ls)
    (hks : 0 < ks) (hds : 0 < ds)
    (ef1s : f1s = 1 / (1 + ks * ls / Ds * (ds / ls) / a + w * (ds / ls) ^ 2 / a)) :
    a * Ds / ds * (1 - f1s) = (w * ds * Ds / ls ^ 2 + ks) * f1s := by
  subst ef1s
  field_simp
  ring

/-- For β = 1 + bs > 1 and v > 0, the one-site transmission 1/(1 + 2βv + v²) equals [1/(v + rms) − 1/(v + rps)]/(rps − rms). -/
theorem one_site_transmission_partial_fractions (v bs rms rps : ℝ) (hv : 0 < v) (hbs : 0 < bs) (hne : rps - rms ≠ 0) (hne1 : v + rms ≠ 0)
    (hne2 : v + rps ≠ 0) (erms : rms = 1 + bs - √((1 + bs) ^ 2 - 1))
    (erps : rps = 1 + bs + √((1 + bs) ^ 2 - 1)) :
    (1 / (v + rms) - 1 / (v + rps)) / (rps - rms) = 1 / (1 + 2 * (1 + bs) * v + v ^ 2) := by
  subst erps erms
  grind

/-- The relative concentration profile of the continuous film equals 1 at the free surface x = 0. -/
theorem film_profile_satisfies_surface_condition (Ds ls ks ds : ℝ) (hDs : 0 < Ds) (hls : 0 < ls) (hks : 0 < ks) (hds : 0 < ds) :
    (cosh ((ds - 0) / ls) + ks * ls / Ds * sinh ((ds - 0) / ls)) / (cosh (ds / ls) + ks * ls / Ds * sinh (ds / ls)) = 1 := by
  field_simp
  ring

/-- At the interface x = ds, the diffusive flux of the continuous film's profile, −Ds times its derivative with respect to x, equals ks times its value there. -/
theorem film_profile_satisfies_interface_condition (Ds ls ks ds : ℝ) (hDs : 0 < Ds) (hls : 0 < ls) (hks : 0 < ks) (hds : 0 < ds) :
    (-Ds) * deriv (fun x ↦ (cosh ((ds - x) / ls) + ks * ls / Ds * sinh ((ds - x) / ls)) / (cosh (ds / ls) + ks * ls / Ds * sinh (ds / ls))) ds = ks * ((cosh ((ds - ds) / ls) + ks * ls / Ds * sinh ((ds - ds) / ls)) / (cosh (ds / ls) + ks * ls / Ds * sinh (ds / ls))) := by
  have hder : HasDerivAt (fun x ↦ (cosh ((ds - x) / ls) + ks * ls / Ds * sinh ((ds - x) / ls)) / (cosh (ds / ls) + ks * ls / Ds * sinh (ds / ls))) _ ds :=
    ((((hasDerivAt_id' _).const_sub ds).div_const ls).cosh.fun_add ((((hasDerivAt_id' _).const_sub ds).div_const ls).sinh.const_mul (ks * ls / Ds))).div_const (cosh (ds / ls) + ks * ls / Ds * sinh (ds / ls))
  rw [hder.deriv]
  simp only [Real.sinh_eq, Real.cosh_eq, Real.tanh_eq_sinh_div_cosh]
  field_simp
  ring

/-- At the interface x = ds, the continuous film's profile takes the value 1/(cosh u + b·sinh u), the transmission of the film. -/
theorem film_profile_at_interface_eq_transmission (Ds ls ks ds : ℝ) (hDs : 0 < Ds) (hls : 0 < ls) (hks : 0 < ks) (hds : 0 < ds) :
    (cosh ((ds - ds) / ls) + ks * ls / Ds * sinh ((ds - ds) / ls)) / (cosh (ds / ls) + ks * ls / Ds * sinh (ds / ls)) = 1 / (cosh (ds / ls) + ks * ls / Ds * sinh (ds / ls)) := by
  norm_num

/-- For positive v and bs, the integrand 1/(1 + 2·bs·v + v²), evaluated at 1/v and multiplied by the Jacobian factor 1/v², equals its value at v. -/
theorem film_integrand_invariant_under_inversion (v bs : ℝ) (hv : 0 < v) (hbs : 0 < bs) :
    1 / v ^ 2 / (1 + 2 * bs / v + 1 / v ^ 2) = 1 / (1 + 2 * bs * v + v ^ 2) := by
  field_simp
  ring

/-- The reciprocal of the continuous film's transmission, cosh u + bs·sinh u, has derivative bs with respect to the reduced thickness u at u = 0. -/
theorem inverse_film_transmission_initial_slope (bs : ℝ) (hbs : 0 < bs) :
    deriv (fun u ↦ cosh u + bs * sinh u) 0 = bs := by
  have hder : HasDerivAt (fun u ↦ cosh u + bs * sinh u) _ 0 :=
    (hasDerivAt_id' _).cosh.fun_add ((hasDerivAt_id' _).sinh.const_mul bs)
  rw [hder.deriv]
  norm_num

end TransmissionOfOSpeciesThroughZro
